import Mathlib

/-!
# Natural convection on a vertical plate: wall slopes of the profiles and a quadratic in the thickness ratio

An isothermal vertical plate, warmer than a liquid bath at rest, drives a steady laminar boundary layer. At a fixed height, y is the distance from the wall, d the thickness of the velocity layer, and r·d the thickness of the thermal layer, so r is their ratio. Within the respective layers, the integral method assumes the upward velocity u = Us·(y/d)·(1 − y/d)², with velocity scale Us, and the temperature θ = (1 − y/(r·d))². Here θ is the excess temperature over the bath divided by that of the wall.

For 0 < r ≤ 1, the heat carried upward is proportional to r²p, with p = 5 − 4r + r². If Us and d keep their values for equal thicknesses, the ratio of carried heat to heat leaving the wall is r³p/2. The derivative of r³p with respect to r is r²(15 − 16r + 5r²).
-/

open Real

namespace NaturalConvectionOnAVerticalPlate

/-- For positive d and Us, the derivative of the velocity profile with respect to y at the wall, y = 0, is Us/d. -/
theorem velocity_profile_wall_slope (d Us : ℝ) (hd : 0 < d) (hUs : 0 < Us) :
    deriv (fun y ↦ Us * (y / d) * (1 - y / d) ^ 2) 0 = Us / d := by
  have hder : HasDerivAt (fun y ↦ Us * (y / d) * (1 - y / d) ^ 2) _ 0 :=
    (((hasDerivAt_id' _).div_const d).const_mul Us).fun_mul ((((hasDerivAt_id' _).div_const d).const_sub 1).fun_pow 2)
  rw [hder.deriv]
  ring

/-- For positive d and r, the derivative of the dimensionless temperature profile with respect to y at the wall, y = 0, is −2/(r·d). -/
theorem temperature_profile_wall_slope (d r : ℝ) (hd : 0 < d) (hr : 0 < r) :
    deriv (fun y ↦ (1 - y / (r * d)) ^ 2) 0 = (-2) / (r * d) := by
  have hder : HasDerivAt (fun y ↦ (1 - y / (r * d)) ^ 2) _ 0 :=
    (((hasDerivAt_id' _).div_const (r * d)).const_sub 1).fun_pow 2
  rw [hder.deriv]
  ring

/-- For a positive thickness ratio r, the quadratic factor 15 − 16r + 5r² equals 5(r − 8/5)² + 11/5. -/
theorem heat_ratio_derivative_factor_completed_square (r : ℝ) (hr : 0 < r) :
    15 - 16 * r + 5 * r ^ 2 = 5 * (r - 8 / 5) ^ 2 + 11 / 5 := by
  ring

end NaturalConvectionOnAVerticalPlate
